import Mathlib

/-!
# Runaway and spreading of a lattice mode beyond the bond-softening instability

A harmonic, undamped, uncoupled lattice mode of mass ms and angular frequency w is initially in thermal equilibrium. At time t = 0 a laser pulse creates a constant electron–hole density n above the density n_c at which the restoring force vanishes. The potential becomes inverted, with growth rate q = w·√(n/n_c − 1).

Starting from displacement x0 and momentum p0, the trajectory is taken as given:
xt = x0·cosh(qt) + p0·sinh(qt)/(ms·q),
pt = ms·q·x0·sinh(qt) + p0·cosh(qt).

The initial values are taken to be uncorrelated, with variances en/(ms·w²) for x0 and ms·en for p0. Here en is the mean energy before the pulse (classically k_B·T at temperature T). The displacement variance at time t is vx, and Gf = cosh²(qt) + (w/q)²·sinh²(qt) is the growth factor. The quantities t, q, ms, w and en are positive.
-/

open Real

namespace RunawayAndSpreadingOfALattice

/-- Along the trajectory in the inverted potential, the mass times the time derivative of the displacement equals the momentum pt. -/
theorem mass_times_velocity_eq_momentum (t q ms x0 p0 pt : ℝ) (ht : 0 < t) (hq : 0 < q) (hms : 0 < ms)
    (ept : pt = ms * q * x0 * sinh (q * t) + p0 * cosh (q * t)) :
    ms * deriv (fun t ↦ x0 * cosh (q * t) + p0 * sinh (q * t) / (ms * q)) t = pt := by
  subst ept
  have hder : HasDerivAt (fun t ↦ x0 * cosh (q * t) + p0 * sinh (q * t) / (ms * q)) _ t :=
    (((hasDerivAt_id' _).const_mul q).cosh.const_mul x0).fun_add ((((hasDerivAt_id' _).const_mul q).sinh.const_mul p0).div_const (ms * q))
  rw [hder.deriv]
  field_simp

/-- The combination pt − ms·q·xt equals its initial value p0 − ms·q·x0 times exp(−qt). -/
theorem momentum_minus_scaled_displacement_decays_exponentially (t q ms x0 p0 pt xt : ℝ) (ht : 0 < t) (hq : 0 < q) (hms : 0 < ms)
    (ept : pt = ms * q * x0 * sinh (q * t) + p0 * cosh (q * t))
    (ext : xt = x0 * cosh (q * t) + p0 * sinh (q * t) / (ms * q)) :
    pt - ms * q * xt = (p0 - ms * q * x0) * exp ((-q) * t) := by
  subst ext ept
  simp only [Real.sinh_eq, Real.cosh_eq, Real.tanh_eq_sinh_div_cosh]
  field_simp
  ring

/-- Let vx be the sum of the initial variances of x0 and p0, each weighted by the squared derivative of the displacement at time t with respect to that initial value. Then vx equals the initial displacement variance en/(ms·w²) times the growth factor Gf. -/
theorem displacement_variance_eq_initial_variance_mul_growth_factor (t w q ms en x0 p0 Gf vx : ℝ) (ht : 0 < t) (hw : 0 < w) (hq : 0 < q) (hms : 0 < ms)
    (hen : 0 < en) (eGf : Gf = (cosh (q * t)) ^ 2 + (w / q) ^ 2 * (sinh (q * t)) ^ 2)
    (evx : vx = (deriv (fun x0 ↦ x0 * cosh (q * t) + p0 * sinh (q * t) / (ms * q)) x0) ^ 2 * en / (ms * w ^ 2) + (deriv (fun p0 ↦ x0 * cosh (q * t) + p0 * sinh (q * t) / (ms * q)) p0) ^ 2 * ms * en) :
    vx = en / (ms * w ^ 2) * Gf := by
  subst evx eGf
  have hder1 : HasDerivAt (fun x0 ↦ x0 * cosh (q * t) + p0 * sinh (q * t) / (ms * q)) _ x0 :=
    ((hasDerivAt_id' _).mul_const (cosh (q * t))).add_const (p0 * sinh (q * t) / (ms * q))
  have hder2 : HasDerivAt (fun p0 ↦ x0 * cosh (q * t) + p0 * sinh (q * t) / (ms * q)) _ p0 :=
    (((hasDerivAt_id' _).mul_const (sinh (q * t))).div_const (ms * q)).const_add (x0 * cosh (q * t))
  rw [hder1.deriv, hder2.deriv]
  field_simp

end RunawayAndSpreadingOfALattice
